import Mathlib

/-!
# Recombination at iron centres in silicon and the iron–boron crossover

Iron–boron pairs and isolated iron in p-type silicon are modelled as single-level recombination centres holding zero or one electron. For either kind, cn and cp are the electron and hole capture constants, cn·n1 and cp·p1 the corresponding emission rates, n and p the electron and hole densities, occ the mean electron occupancy, and u the net recombination rate per centre. The filling and emptying rates are rf and rv; al is the probability of filling from the conduction band, bt that of emptying into the valence band. Exit is independent of entry.

With equal excess densities x above the equilibrium densities n₀, p₀, and n1·p1 = n₀p₀, one has u/x = (S1+x)/(a+b·x), where S1 = n₀+p₀, a = (p₀+p1)/cn+(n₀+n1)/cp and b = 1/cn+1/cp. The coefficients a1, b1 belong to the pair and a2, b2 to isolated iron; xs is the crossover excess density.
-/

open Real

namespace RecombinationAtIronCentresInSilicon

/-- At the occupancy occ = (cn·n + cp·p1)/(cn(n + n1) + cp(p + p1)), electron capture minus electron emission equals the recombination rate u = cn·cp(n·p − n1·p1)/(cn(n + n1) + cp(p + p1)). -/
theorem net_electron_capture_eq_recombination_rate (cn cp n p n1 p1 occ u : ℝ) (hcn : 0 < cn) (hcp : 0 < cp) (hn : 0 < n) (hp : 0 < p)
    (hn1 : 0 < n1) (hp1 : 0 < p1)
    (eocc : occ = (cn * n + cp * p1) / (cn * (n + n1) + cp * (p + p1)))
    (eu : u = cn * cp * (n * p - n1 * p1) / (cn * (n + n1) + cp * (p + p1))) :
    cn * (n * (1 - occ) - n1 * occ) = u := by
  subst eu eocc
  field_simp
  ring

/-- At the same occupancy, hole capture minus hole emission equals the same recombination rate u. -/
theorem net_hole_capture_eq_recombination_rate (cn cp n p n1 p1 occ u : ℝ) (hcn : 0 < cn) (hcp : 0 < cp) (hn : 0 < n) (hp : 0 < p)
    (hn1 : 0 < n1) (hp1 : 0 < p1)
    (eocc : occ = (cn * n + cp * p1) / (cn * (n + n1) + cp * (p + p1)))
    (eu : u = cn * cp * (n * p - n1 * p1) / (cn * (n + n1) + cp * (p + p1))) :
    cp * (p * occ - p1 * (1 - occ)) = u := by
  subst eu eocc
  field_simp
  ring

/-- The mean net number of recombinations in one filling and emptying cycle, al·bt − (1 − al)(1 − bt), divided by the mean cycle time 1/rf + 1/rv, equals the recombination rate u. -/
theorem net_recombinations_per_cycle_over_cycle_time_eq_recombination_rate (cn cp n p n1 p1 rf al rv bt u : ℝ) (hcn : 0 < cn) (hcp : 0 < cp) (hn : 0 < n)
    (hp : 0 < p) (hn1 : 0 < n1) (hp1 : 0 < p1) (erf : rf = cn * n + cp * p1)
    (eal : al = cn * n / rf) (erv : rv = cp * p + cn * n1) (ebt : bt = cp * p / rv)
    (eu : u = cn * cp * (n * p - n1 * p1) / (cn * (n + n1) + cp * (p + p1))) :
    (al * bt - (1 - al) * (1 - bt)) / (1 / rf + 1 / rv) = u := by
  subst eu ebt erv eal erf
  field_simp
  ring

/-- At xs = (a1 − a2)/(b2 − b1), the derivative with respect to x of u/x for a pair minus u/x for isolated iron equals (b2 − b1)(S1 + xs)/(a2 + b2·xs)², provided the denominators are nonzero. -/
theorem slope_of_rate_difference_at_crossover (a1 b1 a2 b2 S1 xs : ℝ) (ha1 : 0 < a1) (hb1 : 0 < b1) (ha2 : 0 < a2) (hb2 : 0 < b2)
    (hS1 : 0 < S1) (hne : b2 - b1 ≠ 0) (hne1 : a1 + b1 * xs ≠ 0) (hne2 : a2 + b2 * xs ≠ 0)
    (hne3 : (a2 + b2 * xs) ^ 2 ≠ 0) (exs : xs = (a1 - a2) / (b2 - b1)) :
    deriv (fun x ↦ (S1 + x) / (a1 + b1 * x) - (S1 + x) / (a2 + b2 * x)) xs = (b2 - b1) * (S1 + xs) / (a2 + b2 * xs) ^ 2 := by
  subst exs
  have hder : HasDerivAt (fun x ↦ (S1 + x) / (a1 + b1 * x) - (S1 + x) / (a2 + b2 * x)) _ ((a1 - a2) / (b2 - b1)) :=
    (((hasDerivAt_id' _).const_add S1).fun_div (((hasDerivAt_id' _).const_mul b1).const_add a1) (by positivity)).fun_sub (((hasDerivAt_id' _).const_add S1).fun_div (((hasDerivAt_id' _).const_mul b2).const_add a2) (by positivity))
  rw [hder.deriv]
  field_simp
  ring

end RecombinationAtIronCentresInSilicon
